import Mathlib

/-!
# Electron loss and ion–ion neutralisation in a pulsed CF₄ afterglow

The power to a CF₄ plasma is switched off. Singly charged positive ions are lost to the surfaces at a constant rate w, and electrons attach at a constant rate v. The plasma stays quasi-neutral, and negative ions do not reach the surfaces while electrons remain. There is no ionisation, detachment or electron–ion recombination.

Time since switch-off is scaled as x = w·t, and mu = v/w. Densities are divided by the initial positive-ion density n_p0: ne is the electron density, r its initial value, and P the positive-ion density. The ratio of negative to positive ion density is a. Positive and negative ions neutralise each other with coefficient k, and c = k·n_p0/w; the first theorem leaves this process out. dP and dn are the derivatives of the scaled positive-ion and negative-ion densities with respect to x.
-/

open Real

namespace ElectronLossAndIonIonNeutralisation

/-- Without ion–ion neutralisation, where the positive-ion density is exp(−x), the explicit electron density ne changes at the rate −exp(−x) − mu·ne, the sum of surface loss and attachment. The formula holds for mu ≠ 1. -/
theorem electron_density_solves_balance_without_neutralisation (x mu r ne : ℝ) (hx : 0 < x) (hmu : 0 < mu) (hr : 0 < r) (hne : mu - 1 ≠ 0)
    (ene : ne = r * exp ((-mu) * x) - (exp (-x) - exp ((-mu) * x)) / (mu - 1)) :
    deriv (fun x ↦ r * exp ((-mu) * x) - (exp (-x) - exp ((-mu) * x)) / (mu - 1)) x = (-exp (-x)) - mu * ne := by
  subst ene
  have hder : HasDerivAt (fun x ↦ r * exp ((-mu) * x) - (exp (-x) - exp ((-mu) * x)) / (mu - 1)) _ x :=
    (((hasDerivAt_id' _).const_mul (-mu)).exp.const_mul r).fun_sub (((hasDerivAt_id' _).fun_neg.exp.fun_sub ((hasDerivAt_id' _).const_mul (-mu)).exp).div_const (mu - 1))
  rw [hder.deriv]
  field_simp
  ring

/-- With ion–ion neutralisation, the quotient-rule expression (dn − a·dP)/P for the rate of change of the ion ratio a equals mu·(1 − a) + a − c·P·a·(1 − a). -/
theorem ion_ratio_rate_with_neutralisation (a mu c P dP dn : ℝ) (ha : 0 < a) (hmu : 0 < mu) (hc : 0 < c) (hP : 0 < P)
    (edP : dP = (-P) - c * a * P ^ 2) (edn : dn = mu * (P - a * P) - c * P * a * P) :
    (dn - a * dP) / P = mu * (1 - a) + a - c * P * a * (1 - a) := by
  subst edn edP
  field_simp
  ring

end ElectronLossAndIonIonNeutralisation
